import Mathlib

/-!
# Prior distribution of product energy for an atom and a diatomic molecule

A reaction yields an atom and a heteronuclear diatomic molecule (rigid rotor, harmonic oscillator). In the prior distribution, all product states of equal total energy are equally probable. Rotational level J has energy BJ(J+1) and degeneracy 2J+1.

In the translational count, en is the relative translational energy, ms the reduced mass and hb is ħ. In the rotational counts, nn is the highest J included, giving (nn+1)² states. The fraction of total energy in translation is t; with continuous rotation and vibration, its prior density is (15/4)√t·(1−t). In the level weight (2y+1)√(en − b·y(y+1)), y is J treated as continuous, b is the rotational constant B (an energy), and en is the energy that the vibrational level leaves for translation and rotation.
-/

open Real

namespace PriorDistributionOfProductEnergyFor

/-- The volume of the wave-vector sphere of radius √(2·ms·en)/hb, divided by (2π)³, equals (2·ms·en)^(3/2)/(6π²·hb³). This is the number of translational states per unit volume with energy below en. -/
theorem translational_state_count_per_volume (en ms hb : ℝ) (hen : 0 < en) (hms : 0 < ms) (hhb : 0 < hb) :
    4 * π / 3 * (√(2 * ms * en) / hb) ^ 3 / (2 * π) ^ 3 = (√(2 * ms * en)) ^ 3 / (6 * π ^ 2 * hb ^ 3) := by
  field_simp
  ring

/-- The number (nn+1)² of rotational states up to level nn exceeds that level's energy in units of B, nn(nn+1), by nn+1. -/
theorem rotor_state_count_minus_top_level_energy (nn : ℝ) :
    (nn + 1) ^ 2 - nn * (nn + 1) = nn + 1 := by
  ring

/-- The energy of level nn+1 in units of B, (nn+1)(nn+2), exceeds the number (nn+1)² of rotational states up to level nn by nn+1. -/
theorem next_level_energy_minus_rotor_state_count (nn : ℝ) :
    (nn + 1) * (nn + 2) - (nn + 1) ^ 2 = nn + 1 := by
  ring

/-- For t > 0, the derivative of the prior density (15/4)√t·(1−t) with respect to the translational fraction t is (15/8)(1−3t)/√t. -/
theorem translational_prior_derivative (t : ℝ) (ht : 0 < t) :
    deriv (fun t ↦ 15 / 4 * √t * (1 - t)) t = 15 / 8 * (1 - 3 * t) / √t := by
  have hder : HasDerivAt (fun t ↦ 15 / 4 * √t * (1 - t)) _ t :=
    (((hasDerivAt_id' _).sqrt (by positivity)).const_mul (15 / 4)).fun_mul ((hasDerivAt_id' _).const_sub 1)
  rw [hder.deriv]
  field_simp
  rw [Real.sq_sqrt (by positivity)]
  ring

/-- The squared weight (2y+1)²(en − b·y(y+1)) of a rotational level equals 4z²(en + b/4 − b·z²), where z = y + 1/2. -/
theorem squared_level_weight_in_shifted_quantum_number (y en b : ℝ) (hy : 0 < y) (hen : 0 < en) (hb : 0 < b) :
    (2 * y + 1) ^ 2 * (en - b * y * (y + 1)) = 4 * (y + 1 / 2) ^ 2 * (en + b / 4 - b * (y + 1 / 2) ^ 2) := by
  ring

end PriorDistributionOfProductEnergyFor
